import Mathlib

/-!
# Gauche–trans equilibrium of n-butane in a Gaussian model of water

Butane, modelled as four equal spheres, excludes water, a Gaussian density field. The solvent counts in the spheres have covariance matrix C and mean vector m, with all entries n. Taking the Gaussian density at zero counts as the probability of emptiness, the excess chemical potential over k_BT is U + ½ ln det(2πC), with U = ½mᵀC⁻¹m.

The entries of C/n are p0 (diagonal), p1 (bonded spheres), p2 (second neighbours) and, for the end spheres, p3 (trans) or p4 (gauche). With w = p3 or p4,

U/n = (2·p0 − p1 − 2·p2 + w)/D₊,

where D₊ = (p0 + w)(p0 + p1) − (p1 + p2)² is the determinant of the symmetric block of C/n.

The variable ff is the gauche fraction, counting both gauche forms, so ff/(1 − ff) is the gauche-to-trans odds.
-/

open Real

namespace GaucheTransEquilibriumOfNButane

/-- For positive p0, …, p4 and nonzero D₊ in both conformers, the quadratic term per mean count, U/n, of gauche minus that of trans equals −(p0 − p2)²(p4 − p3) divided by the product of the two determinants D₊. -/
theorem gauche_minus_trans_quadratic_term (p0 p1 p2 p3 p4 : ℝ) (hp0 : 0 < p0) (hp1 : 0 < p1) (hp2 : 0 < p2) (hp3 : 0 < p3)
    (hp4 : 0 < p4) (hne : (p0 + p4) * (p0 + p1) - (p1 + p2) ^ 2 ≠ 0)
    (hne1 : (p0 + p3) * (p0 + p1) - (p1 + p2) ^ 2 ≠ 0)
    (hne2 : ((p0 + p4) * (p0 + p1) - (p1 + p2) ^ 2) * ((p0 + p3) * (p0 + p1) - (p1 + p2) ^ 2) ≠ 0) :
    (2 * p0 - p1 - 2 * p2 + p4) / ((p0 + p4) * (p0 + p1) - (p1 + p2) ^ 2) - (2 * p0 - p1 - 2 * p2 + p3) / ((p0 + p3) * (p0 + p1) - (p1 + p2) ^ 2) = (-(p0 - p2) ^ 2) * (p4 - p3) / (((p0 + p4) * (p0 + p1) - (p1 + p2) ^ 2) * ((p0 + p3) * (p0 + p1) - (p1 + p2) ^ 2)) := by
  grind

/-- For a gauche fraction ff strictly between 0 and 1, the derivative of the log odds ln[ff/(1 − ff)] with respect to ff is 1/[ff(1 − ff)]. -/
theorem deriv_log_odds_of_gauche_fraction (ff : ℝ) (hff : 0 < ff) (hne : 1 - ff ≠ 0) (hne1 : ff * (1 - ff) ≠ 0) :
    deriv (fun ff ↦ log (ff / (1 - ff))) ff = 1 / (ff * (1 - ff)) := by
  have hder : HasDerivAt (fun ff ↦ log (ff / (1 - ff))) _ ff :=
    ((hasDerivAt_id' _).fun_div ((hasDerivAt_id' _).const_sub 1) hne).log (by positivity)
  rw [hder.deriv]
  field_simp
  ring

end GaucheTransEquilibriumOfNButane
